import Mathlib

/-!
# Energy gap and temperature dependence in Marcus electron transfer

An electron passes from a reactant state to a product state with weak, constant electronic coupling. The two states have harmonic energy surfaces of equal curvature along one nuclear coordinate q, measured from the reactant minimum. The force constant is kap, the product minimum lies at q = d, and dG is the free energy of the product minus that of the reactant.

The nuclei are classical and the reactant stays in thermal equilibrium. The reorganization energy is lam = kap·d²/2, and x = 1/(k_B·T) is the inverse thermal energy. For dG = 0 the Marcus rate is then √x · exp(−lam·x/4) times a factor independent of temperature.
-/

open Real

namespace EnergyGapAndTemperatureDependenceIn

/-- The energy of the product surface minus that of the reactant surface is linear in the nuclear coordinate q, with slope −kap·d and value kap·d²/2 + dG at the reactant minimum. -/
theorem energy_gap_linear_in_coordinate (kap d q dG : ℝ) (hkap : 0 < kap) (hd : 0 < d) :
    kap * (q - d) ^ 2 / 2 + dG - kap * q ^ 2 / 2 = kap * d ^ 2 / 2 + dG - kap * d * q := by
  ring

/-- For dG = 0, the negative derivative of the logarithm of the rate's temperature-dependent factor with respect to x is a quarter of the reorganization energy minus half the thermal energy. -/
theorem neg_log_rate_slope_in_inverse_thermal_energy (lam x : ℝ) (hlam : 0 < lam) (hx : 0 < x) :
    -deriv (fun x ↦ log (√x * exp ((-lam) * x / 4))) x = lam / 4 - 1 / (2 * x) := by
  have hder : HasDerivAt (fun x ↦ log (√x * exp ((-lam) * x / 4))) _ x :=
    (((hasDerivAt_id' _).sqrt (by positivity)).fun_mul (((hasDerivAt_id' _).const_mul (-lam)).div_const 4).exp).log (by positivity)
  rw [hder.deriv]
  field_simp
  rw [Real.sq_sqrt (by positivity)]
  ring

end EnergyGapAndTemperatureDependenceIn
